import Mathlib

/-!
# Purge threshold against solid deposition from a vapour

A vapour such as AlCl₃ (molar flow qv) and non-condensing gas including purge (molar flow qi) flow steadily as a well-mixed ideal gas at pressure pp. Pure solid, with pressure-independent chemical potential, deposits on a wall at saturation. With xi the molar flow deposited, the Gibbs energy flow divided by RT is, up to a constant,
g(xi) = (qv − xi)·ln[pp·(qv − xi)/((qv + qi − xi)·ps)] + qi·ln[pp·qi/(qv + qi − xi)].
In the first two theorems, ps is the saturation pressure at the wall temperature T. In the last two, ps is its value at the reference temperature t0, and the saturation pressure at T = ts is ps·exp(−bs·xs). Here xs = t0/ts − 1 and bs = ΔH/(R·t0), with ΔH the constant positive sublimation enthalpy and R the gas constant.
-/

open Real

namespace PurgeThresholdAgainstSolidDepositionFrom

/-- The derivative of g with respect to the deposited flow xi, at xi = 0, is minus the logarithm of the saturation ratio: the vapour's partial pressure pp·qv/(qv + qi) divided by the saturation pressure ps. -/
theorem gibbs_slope_at_onset_eq_neg_log_saturation_ratio (qv qi pp ps : ℝ) (hqv : 0 < qv) (hqi : 0 < qi) (hpp : 0 < pp) (hps : 0 < ps)
    (hne : (qv + qi - 0) * ps ≠ 0) (hne1 : qv + qi - 0 ≠ 0) :
    deriv (fun xi ↦ (qv - xi) * log (pp * (qv - xi) / ((qv + qi - xi) * ps)) + qi * log (pp * qi / (qv + qi - xi))) 0 = -log (pp * qv / ((qv + qi) * ps)) := by
  have hder : HasDerivAt (fun xi ↦ (qv - xi) * log (pp * (qv - xi) / ((qv + qi - xi) * ps)) + qi * log (pp * qi / (qv + qi - xi))) _ 0 :=
    (((hasDerivAt_id' _).const_sub qv).fun_mul (((((hasDerivAt_id' _).const_sub qv).const_mul pp).fun_div (((hasDerivAt_id' _).const_sub (qv + qi)).mul_const ps) (by positivity)).log (by positivity))).fun_add ((((hasDerivAt_const _ (pp * qi)).fun_div ((hasDerivAt_id' _).const_sub (qv + qi)) (by positivity)).log (by positivity)).const_mul qi)
  rw [hder.deriv]
  grind

/-- When the total flow equals the threshold pp·qv/ps, the vapour's partial pressure divided by the saturation pressure is 1. -/
theorem saturation_ratio_eq_one_at_threshold_flow (qv pp ps : ℝ) (hqv : 0 < qv) (hpp : 0 < pp) (hps : 0 < ps) :
    pp * qv / (pp * qv / ps * ps) = 1 := by
  field_simp

/-- The logarithm of the saturation pressure ps·exp(−bs·(t0/ts − 1)) has derivative bs·t0/ts² with respect to the temperature ts. This is the Clausius–Clapeyron slope ΔH/(R·ts²). -/
theorem saturation_pressure_satisfies_clausius_clapeyron (ps bs ts t0 : ℝ) (hps : 0 < ps) (hbs : 0 < bs) (hts : 0 < ts) (ht0 : 0 < t0) :
    deriv (fun ts ↦ log (ps * exp ((-bs) * (t0 / ts - 1)))) ts = bs * t0 / ts ^ 2 := by
  have hder : HasDerivAt (fun ts ↦ log (ps * exp ((-bs) * (t0 / ts - 1)))) _ ts :=
    (((((hasDerivAt_const _ t0).fun_div (hasDerivAt_id' _) (by positivity)).sub_const 1).const_mul (-bs)).exp.const_mul ps).log (by positivity)
  rw [hder.deriv]
  field_simp
  ring

/-- For a wall colder than the reference temperature (xs > 0), the logarithm of the threshold total flow pp·qv/(ps·exp(−bs·xs)) has derivative bs with respect to xs. -/
theorem log_threshold_flow_has_constant_slope (qv pp ps bs xs : ℝ) (hqv : 0 < qv) (hpp : 0 < pp) (hps : 0 < ps) (hbs : 0 < bs)
    (hxs : 0 < xs) :
    deriv (fun xs ↦ log (pp * qv / (ps * exp ((-bs) * xs)))) xs = bs := by
  have hder : HasDerivAt (fun xs ↦ log (pp * qv / (ps * exp ((-bs) * xs)))) _ xs :=
    ((hasDerivAt_const _ (pp * qv)).fun_div (((hasDerivAt_id' _).const_mul (-bs)).exp.const_mul ps) (by positivity)).log (by positivity)
  rw [hder.deriv]
  field_simp
  ring

end PurgeThresholdAgainstSolidDepositionFrom
